import Mathlib

/-!
# Static response at the free surface of an elastic solid

A solid fills the half-space z ≥ 0 and has a free surface at z = 0. Static responses are taken at in-plane wavenumber q. The first model is a medium with a scalar displacement u and energy density ½·mus·|∇u|², where a unit force acts at depth zp. Its response between the surface and the force is written as a direct term plus an image term. The second model is an isotropic elastic solid with shear modulus mus and Poisson ratio nu. A pressure pr·cos(q·x) acts on its surface, where x is the in-plane coordinate, and the resulting displacements u_x and u_z are taken as given. In the classical harmonic limit, the ratio of the mean-square normal displacement at the surface to that in the bulk is taken as 8(1 − nu)²/(3 − 4·nu).
-/

open Real

namespace StaticResponseAtTheFreeSurface

/-- The scalar response built from a force at depth zp and an equal image force at −zp has zero derivative with respect to z at the free surface. -/
theorem image_response_slope_zero_at_surface (q zp mus : ℝ) (hq : 0 < q) (hzp : 0 < zp) (hmus : 0 < mus) :
    deriv (fun z ↦ (exp ((-q) * (zp - z)) + exp ((-q) * (zp + z))) / (2 * mus * q)) 0 = 0 := by
  have hder : HasDerivAt (fun z ↦ (exp ((-q) * (zp - z)) + exp ((-q) * (zp + z))) / (2 * mus * q)) _ 0 :=
    ((((hasDerivAt_id' _).const_sub zp).const_mul (-q)).exp.fun_add (((hasDerivAt_id' _).const_add zp).const_mul (-q)).exp).div_const (2 * mus * q)
  rw [hder.deriv]
  ring

/-- For the given displacements under the cosine pressure, ∂u_x/∂z + ∂u_z/∂x vanishes at z = 0, so the surface carries no shear strain in the xz plane. -/
theorem shear_strain_zero_at_surface (x q nu mus pr : ℝ) (hx : 0 < x) (hq : 0 < q) (hnu : 0 < nu) (hmus : 0 < mus)
    (hpr : 0 < pr) :
    deriv (fun z ↦ (-pr) / (2 * mus * q) * (1 - 2 * nu - q * z) * exp ((-q) * z) * sin (q * x)) 0 + deriv (fun x ↦ pr / (2 * mus * q) * (2 * (1 - nu) + q * 0) * exp ((-q) * 0) * cos (q * x)) x = 0 := by
  have hder1 : HasDerivAt (fun z ↦ (-pr) / (2 * mus * q) * (1 - 2 * nu - q * z) * exp ((-q) * z) * sin (q * x)) _ 0 :=
    (((((hasDerivAt_id' _).const_mul q).const_sub (1 - 2 * nu)).const_mul ((-pr) / (2 * mus * q))).fun_mul ((hasDerivAt_id' _).const_mul (-q)).exp).mul_const (sin (q * x))
  have hder2 : HasDerivAt (fun x ↦ pr / (2 * mus * q) * (2 * (1 - nu) + q * 0) * exp ((-q) * 0) * cos (q * x)) _ x :=
    ((hasDerivAt_id' _).const_mul q).cos.const_mul (pr / (2 * mus * q) * (2 * (1 - nu) + q * 0) * exp ((-q) * 0))
  rw [hder1.deriv, hder2.deriv]
  ring

/-- The surface-to-bulk ratio of the mean-square normal displacements equals 2 plus the term 2(1 − 2·nu)²/(3 − 4·nu). -/
theorem surface_bulk_ratio_eq_two_plus_excess (nu : ℝ) (hnu : 0 < nu) (hne : 3 - 4 * nu ≠ 0) :
    8 * (1 - nu) ^ 2 / (3 - 4 * nu) = 2 + 2 * (1 - 2 * nu) ^ 2 / (3 - 4 * nu) := by
  grind

end StaticResponseAtTheFreeSurface
